import Mathlib

/-!
# High-order van Hove points: two steps for the quartic saddle and the monkey saddle of bilayer graphene

Independent electrons in a two-dimensional band have a high-order van Hove point where both the gradient and the Hessian determinant of the dispersion vanish.

The first example is the saddle Aq·kx² + Lq·kx·ky² − Bq·ky⁴, with wave-vector components kx, ky and positive coefficients Aq, Bq, Lq.

The second is a four-band model of biased Bernal bilayer graphene, with intralayer velocity v, interlayer hopping energy γ₁ and skew-hopping velocity v₃. At the critical bias U = γ₁v₃/v, the lower conduction band has a monkey saddle at energy U/2. At this bias and energy the secular determinant reduces to qx³·(qx + 2·rs·cos(3·th)), which is taken as given. Here qx = ħv|k|/γ₁ is the dimensionless magnitude (not a component) of the wave vector k measured from the valley centre, th is its polar angle, and rs = v₃/v. The level curve consists of three loops qx = −2·rs·cos(3·th).
-/

open Real

namespace HighOrderVanHovePointsTwo

/-- For positive Aq, Bq and Lq, replacing kx by kx − Lq·ky²/(2·Aq) in the dispersion Aq·kx² + Lq·kx·ky² − Bq·ky⁴ gives Aq·kx² − (Bq + Lq²/(4·Aq))·ky⁴. The mixed term disappears and Bq is replaced by Bq + Lq²/(4·Aq). -/
theorem shift_removes_mixed_term_of_quartic_saddle (kx ky Aq Bq Lq : ℝ) (hAq : 0 < Aq) (hBq : 0 < Bq) (hLq : 0 < Lq) :
    Aq * (kx - Lq * ky ^ 2 / (2 * Aq)) ^ 2 + Lq * (kx - Lq * ky ^ 2 / (2 * Aq)) * ky ^ 2 - Bq * ky ^ 4 = Aq * kx ^ 2 - (Bq + Lq ^ 2 / (4 * Aq)) * ky ^ 4 := by
  field_simp
  ring

/-- For positive rs and th, the derivative of the reduced secular determinant qx³·(qx + 2·rs·cos(3·th)) with respect to qx, evaluated at qx = −2·rs·cos(3·th), equals (−2·rs·cos(3·th))³, that is, qx³ at that point. -/
theorem radial_derivative_of_secular_determinant_on_loops (th rs : ℝ) (hth : 0 < th) (hrs : 0 < rs) :
    deriv (fun qx ↦ qx ^ 3 * (qx + 2 * rs * cos (3 * th))) ((-2) * rs * cos (3 * th)) = ((-2) * rs * cos (3 * th)) ^ 3 := by
  have hder : HasDerivAt (fun qx ↦ qx ^ 3 * (qx + 2 * rs * cos (3 * th))) _ ((-2) * rs * cos (3 * th)) :=
    ((hasDerivAt_id' _).fun_pow 3).fun_mul ((hasDerivAt_id' _).add_const (2 * rs * cos (3 * th)))
  rw [hder.deriv]
  ring

end HighOrderVanHovePointsTwo
